import Mathlib

/-!
# Mean afterpulse charge of a recharging avalanche cell

After an avalanche at t = 0, a cell regains the fraction u = 1 − exp(−t/Rs) of its overvoltage; Rs is the recharge time constant, not a resistance. One trapped carrier is released with probability density exp(−t/Ts)/Ts, where Ts is the mean release time. Its probability of triggering an afterpulse and that afterpulse's charge are both proportional to u. Only first-generation afterpulses are considered.

The charge factor W is the mean afterpulse charge per released carrier, divided by its value for a fully recovered cell. With ⟨ ⟩ the average over release times, W = ⟨u²⟩ = 1 − 2Rs/(Ts + Rs) + Rs/(2Ts + Rs). The mean recovered fraction is ⟨u⟩ = 1/(1 + b), where b = Rs/Ts. These averages are taken as given; the theorems prove the subsequent algebra, for positive Ts, Rs and b.
-/

open Real

namespace MeanAfterpulseChargeOfARecharging

/-- The numerator of the charge factor W over the common denominator (Ts + Rs)(2Ts + Rs), namely (2Ts² + 3TsRs + Rs²) − (4TsRs + 2Rs²) + (TsRs + Rs²), reduces to 2Ts². -/
theorem charge_factor_numerator_eq (Ts Rs : ℝ) (hTs : 0 < Ts) (hRs : 0 < Rs) :
    2 * Ts ^ 2 + 3 * Ts * Rs + Rs ^ 2 - (4 * Ts * Rs + 2 * Rs ^ 2) + (Ts * Rs + Rs ^ 2) = 2 * Ts ^ 2 := by
  ring

/-- The three-term expression 1 − 2Rs/(Ts + Rs) + Rs/(2Ts + Rs) for the charge factor W equals 2Ts²/[(Ts + Rs)(2Ts + Rs)]. -/
theorem charge_factor_closed_form (Ts Rs : ℝ) (hTs : 0 < Ts) (hRs : 0 < Rs) :
    1 - 2 * Rs / (Ts + Rs) + Rs / (2 * Ts + Rs) = 2 * Ts ^ 2 / ((Ts + Rs) * (2 * Ts + Rs)) := by
  field_simp
  ring

/-- The closed form 2Ts²/[(Ts + Rs)(2Ts + Rs)] of the charge factor equals 2/[(Rs/Ts + 1)(Rs/Ts + 2)], which contains only the ratio of the recharge time constant to the mean release time. -/
theorem charge_factor_in_terms_of_time_ratio (Ts Rs : ℝ) (hTs : 0 < Ts) (hRs : 0 < Rs) :
    2 / ((Rs / Ts + 1) * (Rs / Ts + 2)) = 2 * Ts ^ 2 / ((Ts + Rs) * (2 * Ts + Rs)) := by
  field_simp
  ring

/-- The variance of the recovered fraction at release, ⟨u²⟩ − ⟨u⟩², written as 2/[(b + 1)(b + 2)] − 1/(1 + b)², equals b/[(b + 1)²(b + 2)]. -/
theorem recovered_fraction_variance_closed_form (b : ℝ) (hb : 0 < b) :
    2 / ((b + 1) * (b + 2)) - 1 / (1 + b) ^ 2 = b / ((b + 1) ^ 2 * (b + 2)) := by
  field_simp
  ring

end MeanAfterpulseChargeOfARecharging
